import Mathlib

/-!
# Bubbler output: response to pressure and vapour fraction

A carrier gas flows steadily through a bubbler and leaves saturated with the vapour of a condensed source. The gas is an ideal mixture, and the carrier neither dissolves in the source nor reacts with it. The molar volume of the condensed source is neglected, so its vapour pressure depends on temperature alone.

Fs is the molar flow of the carrier, Ps the total pressure in the gas space, and ps the saturated partial pressure of the source, which is smaller than Ps. nP = Fs·ps/(Ps − ps) is the molar flow of source vapour leaving the bubbler. xs = ps/Ps is the mole fraction of the source in the leaving gas, whose total molar flow is Fs/(1 − xs). The amplification factor 1/(1 − xs) is the derivative of ln nP with respect to ln xs at fixed Fs.
-/

open Real

namespace BubblerOutputResponseToPressureAnd

/-- At fixed carrier flow and vapour pressure, the derivative of the logarithm of the source flow with respect to the logarithm of the total pressure is −Ps/(Ps − ps). -/
theorem source_flow_log_sensitivity_to_pressure (Fs Ps ps nP : ℝ) (hFs : 0 < Fs) (hPs : 0 < Ps) (hps : 0 < ps) (hne : Ps - ps ≠ 0)
    (hne1 : nP ≠ 0) (enP : nP = Fs * ps / (Ps - ps)) :
    Ps * deriv (fun Ps ↦ Fs * ps / (Ps - ps)) Ps / nP = (-Ps) / (Ps - ps) := by
  subst enP
  have hder : HasDerivAt (fun Ps ↦ Fs * ps / (Ps - ps)) _ Ps :=
    (hasDerivAt_const _ (Fs * ps)).fun_div ((hasDerivAt_id' _).sub_const ps) hne
  rw [hder.deriv]
  field_simp
  ring

/-- The amplification factor 1/(1 − xs) equals 1 plus the ratio of the source mole fraction to the carrier mole fraction. -/
theorem amplification_factor_eq_one_add_fraction_ratio (xs : ℝ) (hxs : 0 < xs) (hne : 1 - xs ≠ 0) :
    1 / (1 - xs) = 1 + xs / (1 - xs) := by
  field_simp
  ring

/-- At fixed carrier flow, the derivative of the logarithm of the total outlet flow with respect to the logarithm of the source mole fraction is xs/(1 − xs). -/
theorem total_flow_log_sensitivity_to_mole_fraction (Fs xs : ℝ) (hFs : 0 < Fs) (hxs : 0 < xs) (hne : Fs / (1 - xs) ≠ 0) (hne1 : 1 - xs ≠ 0) :
    xs * deriv (fun xs ↦ Fs / (1 - xs)) xs / (Fs / (1 - xs)) = xs / (1 - xs) := by
  have hder : HasDerivAt (fun xs ↦ Fs / (1 - xs)) _ xs :=
    (hasDerivAt_const _ Fs).fun_div ((hasDerivAt_id' _).const_sub 1) hne1
  rw [hder.deriv]
  field_simp
  ring

end BubblerOutputResponseToPressureAnd
